import Mathlib

/-!
# Static pair response and thermal variance in the time-dependent self-consistent harmonic approximation

Coupled anharmonic vibrations are described by a Wigner function that stays Gaussian, starting from self-consistent harmonic equilibrium at a fixed temperature. The potential is smooth, and coordinates are scaled by the square root of mass. The pair response is the change of the position covariance of two modes per change of the averaged force-matrix element between them.

Modes 1 and 2 have angular frequencies w1 and w2, occupation numbers n1 and n2, and equilibrium position variances a1 and a2. For a single mode these quantities are w, nb and ab, with nb the Bose–Einstein occupation. hb is the reduced Planck constant ħ, and t is the thermal energy k_BT, with k_B the Boltzmann constant.
-/

open Real

namespace StaticPairResponseAndThermalVariance

/-- For two modes of different frequency, the pair response written with the sum and difference of their occupations takes the value (a1 − a2)/(w1² − w2²) at zero driving frequency. -/
theorem static_pair_response_eq_variance_difference_quotient (w1 w2 n1 n2 hb a1 a2 : ℝ) (hw1 : 0 < w1) (hw2 : 0 < w2) (hn1 : 0 < n1) (hn2 : 0 < n2)
    (hhb : 0 < hb) (hne : 0 ^ 2 - (w1 + w2) ^ 2 ≠ 0) (hne1 : 0 ^ 2 - (w1 - w2) ^ 2 ≠ 0)
    (hne2 : w1 ^ 2 - w2 ^ 2 ≠ 0) (ea1 : a1 = hb * (1 + 2 * n1) / (2 * w1))
    (ea2 : a2 = hb * (1 + 2 * n2) / (2 * w2)) :
    2 * (hb / (4 * w1 * w2) * ((w1 + w2) * (1 + n1 + n2) / (0 ^ 2 - (w1 + w2) ^ 2) - (w1 - w2) * (n1 - n2) / (0 ^ 2 - (w1 - w2) ^ 2))) = (a1 - a2) / (w1 ^ 2 - w2 ^ 2) := by
  subst ea2 ea1
  field_simp
  ring

/-- At fixed temperature, the derivative of a mode's thermal position variance with respect to its squared frequency, written as the derivative with respect to w divided by 2w, equals −ab/(2w²) − hb²·nb(nb + 1)/(2w²t). -/
theorem isothermal_deriv_variance_wrt_sq_frequency (hb t w nb ab : ℝ) (hhb : 0 < hb) (ht : 0 < t) (hw : 0 < w)
    (hne : exp (hb * w / t) - 1 ≠ 0) (enb : nb = 1 / (exp (hb * w / t) - 1))
    (eab : ab = hb * (1 + 2 * nb) / (2 * w)) :
    deriv (fun w ↦ hb * (1 + 2 * (1 / (exp (hb * w / t) - 1))) / (2 * w)) w / (2 * w) = (-ab) / (2 * w ^ 2) - hb ^ 2 * nb * (nb + 1) / (2 * w ^ 2 * t) := by
  subst eab enb
  have hder : HasDerivAt (fun w ↦ hb * (1 + 2 * (1 / (exp (hb * w / t) - 1))) / (2 * w)) _ w :=
    (((((hasDerivAt_const _ 1).fun_div ((((hasDerivAt_id' _).const_mul hb).div_const t).exp.sub_const 1) hne).const_mul 2).const_add 1).const_mul hb).fun_div ((hasDerivAt_id' _).const_mul 2) (by positivity)
  rw [hder.deriv]
  field_simp
  ring

end StaticPairResponseAndThermalVariance
